import Mathlib

/-!
# Charge admixture in a dressed spin: cooperativity and frequency shift

An electron in a double dot has a bare spin excitation and a bare charge excitation, the latter higher by the angular frequency d. A magnetic gradient couples them with strength b. The lower mixed state is the dressed spin; its charge probability is P, also written pp where it is varied. Sg is the angular frequency splitting of the two mixed states.

A cavity mode couples only to the charge. The charge decays at the rate y, and n is the intrinsic broadening of the bare spin, taken as twice its coherence damping rate and small enough that the dressed spin has the total rate pp·y + (1 − pp)·n. Cooperativity is the squared coupling divided by the photon loss rate and the transition's rate; coupling to the charge and photon loss are the same at both frequencies. nu is a shift of the bare spin frequency that leaves the bare charge frequency unchanged.
-/

open Real

namespace ChargeAdmixtureInADressedSpin

/-- The ratio of the dressed-spin cooperativity to the bare-charge cooperativity is pp·y / (pp·y + (1 − pp)·n). Its derivative with respect to the charge admixture pp, at fixed y and n, is y·n / (pp·y + (1 − pp)·n)². -/
theorem deriv_cooperativity_ratio_wrt_charge_admixture (y n pp : ℝ) (hy : 0 < y) (hn : 0 < n) (hpp : 0 < pp) (hne : pp * y + (1 - pp) * n ≠ 0)
    (hne1 : (pp * y + (1 - pp) * n) ^ 2 ≠ 0) :
    deriv (fun pp ↦ pp * y / (pp * y + (1 - pp) * n)) pp = y * n / (pp * y + (1 - pp) * n) ^ 2 := by
  have hder : HasDerivAt (fun pp ↦ pp * y / (pp * y + (1 - pp) * n)) _ pp :=
    ((hasDerivAt_id' _).mul_const y).fun_div (((hasDerivAt_id' _).mul_const y).fun_add (((hasDerivAt_id' _).const_sub 1).mul_const n)) hne
  rw [hder.deriv]
  ring

/-- The derivative of the dressed spin frequency, measured from the unshifted bare spin frequency, with respect to the bare spin shift nu at nu = 0 equals the spin probability 1 − P. -/
theorem deriv_dressed_spin_frequency_eq_spin_weight (d b Sg P : ℝ) (hd : 0 < d) (hb : 0 < b) (eSg : Sg = √(d ^ 2 + 4 * b ^ 2))
    (eP : P = (1 - d / Sg) / 2) :
    deriv (fun nu ↦ (nu + d - √((d - nu) ^ 2 + 4 * b ^ 2)) / 2) 0 = 1 - P := by
  subst eP eSg
  have hder : HasDerivAt (fun nu ↦ (nu + d - √((d - nu) ^ 2 + 4 * b ^ 2)) / 2) _ 0 :=
    (((hasDerivAt_id' _).add_const d).fun_sub (((((hasDerivAt_id' _).const_sub d).fun_pow 2).add_const (4 * b ^ 2)).sqrt (by positivity))).div_const 2
  rw [hder.deriv]
  ring

end ChargeAdmixtureInADressedSpin
